import Mathlib

/-!
# Moiré magnification of mask-to-wafer misalignment by a swapped grating pair

A mask and a wafer in contact carry gratings of pitches p and p + dl (dl > 0). In pair A the mask has pitch p and the wafer p + dl; pair B swaps them. Along the camera coordinate x, the mask is displaced by ua and the wafer by wa; the misalignment is ua − wa. Undisplaced, all gratings have a bright line at x = 0. In ray optics their intensity factors multiply; for sinusoidal gratings the camera keeps only the mean and the difference frequency, giving moiré fringes. The bright-fringe positions xa and xb of pairs A and B are read with independent errors of standard deviation sx. For sharp, equally wide lines and spaces, Ns stands for the integer p/dl ≥ 2, and js for the positive index in the series of harmonic corrections to the fringes' Fourier coefficient.
-/

open Real

namespace MoirMagnificationOfMaskToWafer

/-- The moiré fringe period, the reciprocal of the difference frequency 1/p − 1/(p + dl), is P = p(p + dl)/dl. -/
theorem fringe_period_from_pitches (p dl : ℝ) (hp : 0 < p) (hdl : 0 < dl) (hne : 1 / p - 1 / (p + dl) ≠ 0) :
    1 / (1 / p - 1 / (p + dl)) = p * (p + dl) / dl := by
  grind

/-- The phase difference of the two gratings of pair A, in cycles, is (x − X_A)/P, with period P = p(p + dl)/dl and bright-fringe position X_A = wa + (ua − wa)(p + dl)/dl. -/
theorem pair_a_phase_in_terms_of_fringe_position (x ua wa p dl : ℝ) (hp : 0 < p) (hdl : 0 < dl) :
    (x - ua) / p - (x - wa) / (p + dl) = (x - (wa + (ua - wa) * (p + dl) / dl)) / (p * (p + dl) / dl) := by
  field_simp
  ring

/-- The phase difference of the two gratings of the swapped pair B, in cycles, is (x − X_B)/P, with the same period P and bright-fringe position X_B = wa − (ua − wa)p/dl. -/
theorem pair_b_phase_in_terms_of_fringe_position (x ua wa p dl : ℝ) (hp : 0 < p) (hdl : 0 < dl) :
    (x - wa) / p - (x - ua) / (p + dl) = (x - (wa - (ua - wa) * p / dl)) / (p * (p + dl) / dl) := by
  field_simp
  ring

/-- The relative shift X_A − X_B of the two sets of fringes equals the misalignment ua − wa times the magnification M = (2p + dl)/dl. -/
theorem relative_fringe_shift_eq_magnified_misalignment (ua wa p dl : ℝ) (hp : 0 < p) (hdl : 0 < dl) :
    p * (p + dl) / dl * (ua / p - wa / (p + dl) - (wa / p - ua / (p + dl))) = (ua - wa) * (2 * p + dl) / dl := by
  field_simp
  ring

/-- The magnification (2p + dl)/dl of the two pairs together, divided by the magnification (p + dl)/dl of pair A alone, is 2 − dl/(p + dl). -/
theorem magnification_gain_over_pair_a (p dl : ℝ) (hp : 0 < p) (hdl : 0 < dl) :
    (2 * p + dl) / dl / ((p + dl) / dl) = 2 - dl / (p + dl) := by
  field_simp
  ring

/-- The magnification (2p + dl)/dl of the two pairs together, divided by the magnitude p/dl of the magnification of pair B alone, is 2 + dl/p. -/
theorem magnification_gain_over_pair_b (p dl : ℝ) (hp : 0 < p) (hdl : 0 < dl) :
    (2 * p + dl) / dl / (p / dl) = 2 + dl / p := by
  field_simp

/-- For the misalignment reading (xa − xb)/M with M = (2p + dl)/dl, the propagated variance, sx² times the sum of the squared partial derivatives with respect to xa and xb, equals (√2·sx/M)². -/
theorem propagated_variance_of_misalignment_reading (xa xb p dl sx : ℝ) (hp : 0 < p) (hdl : 0 < dl) (hsx : 0 < sx) :
    sx ^ 2 * ((deriv (fun xa ↦ (xa - xb) * dl / (2 * p + dl)) xa) ^ 2 + (deriv (fun xb ↦ (xa - xb) * dl / (2 * p + dl)) xb) ^ 2) = (√2 * sx / ((2 * p + dl) / dl)) ^ 2 := by
  have hder1 : HasDerivAt (fun xa ↦ (xa - xb) * dl / (2 * p + dl)) _ xa :=
    (((hasDerivAt_id' _).sub_const xb).mul_const dl).div_const (2 * p + dl)
  have hder2 : HasDerivAt (fun xb ↦ (xa - xb) * dl / (2 * p + dl)) _ xb :=
    (((hasDerivAt_id' _).const_sub xa).mul_const dl).div_const (2 * p + dl)
  rw [hder1.deriv, hder2.deriv]
  field_simp
  rw [Real.sq_sqrt (by positivity)]
  ring

/-- The fraction 4(2Ns + 1)js/[(4Ns²js² − js²)(4(Ns + 1)²js² − js²)], used to bound a term in the imaginary part of the harmonic correction for lines and spaces, equals 4/[(2Ns − 1)(2Ns + 1)(2Ns + 3)js³] when the denominators are nonzero. -/
theorem harmonic_bound_term_eq_inverse_cube (Ns js : ℝ) (hNs : 0 < Ns) (hjs : 0 < js)
    (hne : (4 * Ns ^ 2 * js ^ 2 - js ^ 2) * (4 * (Ns + 1) ^ 2 * js ^ 2 - js ^ 2) ≠ 0)
    (hne1 : (2 * Ns - 1) * (2 * Ns + 1) * (2 * Ns + 3) * js ^ 3 ≠ 0) :
    4 * (2 * Ns + 1) * js / ((4 * Ns ^ 2 * js ^ 2 - js ^ 2) * (4 * (Ns + 1) ^ 2 * js ^ 2 - js ^ 2)) = 4 / ((2 * Ns - 1) * (2 * Ns + 1) * (2 * Ns + 3) * js ^ 3) := by
  grind

end MoirMagnificationOfMaskToWafer
